import Mathlib

/-!
# The Dexter–Klick–Russell criterion: curve crossing and expansion near the quenching threshold

A localised centre has two electronic states with equal parabolic potentials, U_g = λx² and U_e = E₀+λ(x−1)², where x is the vibrational coordinate in units of the distance between the minima. After vertical excitation, a centre is quenched if its vibrational energy exceeds B, the crossing energy measured from the minimum of U_e.

Ev is the vertical absorption energy E₀+λ, and Lm = λ/Ev, so λ = Lm·Ev and E₀ = Ev·(1−Lm). With vibrational quantum ħω and Huang–Rhys factor S = λ/ħω, the vibrational energy at zero temperature has spread ħω√S.

The expansion parameter is g = √(ħω/Ev), and t is defined by Lm = 1/4+g·t/8. With m the quantum number of the lowest excited-state vibrational level above the crossing, th = m−B/ħω. The quenched fraction is approximated using z = (B−λ)/(ħω√S) and u = z+(th−1/2)/√S.
-/

open Real

namespace TheDexterKlickRussellCriterionCurve

/-- At a positive coordinate x, the gap U_e − U_g between the two curves equals Ev − 2λx, with λ = Lm·Ev. -/
theorem gap_linear_in_coordinate (x Lm Ev : ℝ) (hx : 0 < x) (hLm : 0 < Lm) (hEv : 0 < Ev) :
    Ev * (1 - Lm) + Lm * Ev * (x - 1) ^ 2 - Lm * Ev * x ^ 2 = Ev - 2 * Lm * Ev * x := by
  ring

/-- At the crossing position x = 1/(2·Lm), the ground-state curve has the energy Ev/(4·Lm). -/
theorem ground_curve_energy_at_crossing (Lm Ev : ℝ) (hLm : 0 < Lm) (hEv : 0 < Ev) :
    Lm * Ev * (1 / (2 * Lm)) ^ 2 = Ev / (4 * Lm) := by
  field_simp
  ring

/-- The crossing energy measured from the minimum of the excited-state curve, B = Ev/(4·Lm) − E₀, equals λ(1/(2·Lm) − 1)². -/
theorem crossing_energy_above_excited_minimum (Lm Ev : ℝ) (hLm : 0 < Lm) (hEv : 0 < Ev) :
    Ev / (4 * Lm) - Ev * (1 - Lm) = Lm * Ev * (1 / (2 * Lm) - 1) ^ 2 := by
  field_simp
  ring

/-- The difference B − λ between the crossing energy, measured from the excited-state minimum, and the relaxation energy equals Ev·(1 − 4·Lm)/(4·Lm). -/
theorem crossing_energy_minus_relaxation_energy (Lm Ev : ℝ) (hLm : 0 < Lm) (hEv : 0 < Ev) :
    Lm * Ev * (1 / (2 * Lm) - 1) ^ 2 - Lm * Ev = Ev * (1 - 4 * Lm) / (4 * Lm) := by
  field_simp
  ring

/-- The emission energy, defined as the gap U_e − U_g at the excited-state minimum x = 1, equals Ev·(1 − 2·Lm). -/
theorem vertical_emission_energy (Lm Ev : ℝ) (hLm : 0 < Lm) (hEv : 0 < Ev) :
    Ev * (1 - Lm) + Lm * Ev * (1 - 1) ^ 2 - Lm * Ev * 1 ^ 2 = Ev * (1 - 2 * Lm) := by
  ring

/-- At fixed t > 0, the scaled distance to the crossing, z = −t/(1 + g·t/2)^(3/2), has the derivative 3t²/4 with respect to g at g = 0. -/
theorem scaled_crossing_distance_derivative_at_zero (t : ℝ) (ht : 0 < t) (hne : (√(1 + 0 * t / 2)) ^ 3 ≠ 0) :
    deriv (fun g ↦ (-t) * (1 / (√(1 + g * t / 2)) ^ 3)) 0 = 3 * t ^ 2 / 4 := by
  have hder : HasDerivAt (fun g ↦ (-t) * (1 / (√(1 + g * t / 2)) ^ 3)) _ 0 :=
    ((hasDerivAt_const _ 1).fun_div ((((((hasDerivAt_id' _).mul_const t).div_const 2).const_add 1).sqrt (by positivity)).fun_pow 3) (by positivity)).const_mul (-t)
  rw [hder.deriv]
  simp
  ring

/-- At fixed t > 0 and th > 0, the scaled distance corrected for the discrete levels, u = z + (th − 1/2)·2g/√(1 + g·t/2), has the derivative 3t²/4 + 2·th − 1 with respect to g at g = 0. -/
theorem level_corrected_crossing_distance_derivative_at_zero (t th : ℝ) (ht : 0 < t) (hth : 0 < th) (hne : (√(1 + 0 * t / 2)) ^ 3 ≠ 0)
    (hne1 : √(1 + 0 * t / 2) ≠ 0) :
    deriv (fun g ↦ (-t) * (1 / (√(1 + g * t / 2)) ^ 3) + (th - 1 / 2) * 2 * g / √(1 + g * t / 2)) 0 = 3 * t ^ 2 / 4 + 2 * th - 1 := by
  have hder : HasDerivAt (fun g ↦ (-t) * (1 / (√(1 + g * t / 2)) ^ 3) + (th - 1 / 2) * 2 * g / √(1 + g * t / 2)) _ 0 :=
    (((hasDerivAt_const _ 1).fun_div ((((((hasDerivAt_id' _).mul_const t).div_const 2).const_add 1).sqrt (by positivity)).fun_pow 3) (by positivity)).const_mul (-t)).fun_add (((hasDerivAt_id' _).const_mul ((th - 1 / 2) * 2)).fun_div (((((hasDerivAt_id' _).mul_const t).div_const 2).const_add 1).sqrt (by positivity)) (by positivity))
  rw [hder.deriv]
  simp
  ring

end TheDexterKlickRussellCriterionCurve
